import Mathlib

/-!
# Steady vacancy density on a terrace during etching

Oxygen etches a silicon surface with straight, parallel steps, which are treated as fixed. A terrace of width L lies between the steps at x = 0 and x = L, with x measured at right angles to them. Etching creates vacancies uniformly, G per unit area and time. They diffuse with the constant coefficient D and disappear only at steps. The excess density is the vacancy density minus its equilibrium value, and an absorbing step holds it at zero. In the steady state it is G x (L − x)/(2D) if both steps absorb. If the step at x = 0 absorbs and the one at x = L blocks vacancies, it is G (2Lx − x²)/(2D).
-/

open Real

namespace SteadyVacancyDensityOnATerrace

/-- With two absorbing steps, the steady excess density is zero at the left step, x = 0. -/
theorem excess_density_at_left_absorbing_step (L D G : ℝ) (hL : 0 < L) (hD : 0 < D) (hG : 0 < G) :
    G * 0 * (L - 0) / (2 * D) = 0 := by
  ring

/-- With two absorbing steps, the steady excess density is zero at the right step, x = L. -/
theorem excess_density_at_right_absorbing_step (L D G : ℝ) (hL : 0 < L) (hD : 0 < D) (hG : 0 < G) :
    G * L * (L - L) / (2 * D) = 0 := by
  ring

/-- With two absorbing steps, the steady excess density in the middle of the terrace is GL²/(8D). -/
theorem excess_density_at_terrace_center (L D G : ℝ) (hL : 0 < L) (hD : 0 < D) (hG : 0 < G) :
    G * (L / 2) * (L - L / 2) / (2 * D) = G * L ^ 2 / (8 * D) := by
  ring

/-- With two absorbing steps, the steady vacancy current from the terrace into the left step is GL/2 per unit step length. It is D times the slope of the excess density at x = 0. -/
theorem vacancy_current_into_left_step (L D G : ℝ) (hL : 0 < L) (hD : 0 < D) (hG : 0 < G) :
    D * deriv (fun x ↦ G * x * (L - x) / (2 * D)) 0 = G * L / 2 := by
  have hder : HasDerivAt (fun x ↦ G * x * (L - x) / (2 * D)) _ 0 :=
    (((hasDerivAt_id' _).const_mul G).fun_mul ((hasDerivAt_id' _).const_sub L)).div_const (2 * D)
  rw [hder.deriv]
  field_simp
  ring

/-- With an absorbing step at x = 0 and a blocking step at x = L, the slope of the steady excess density is zero at the blocking step. -/
theorem density_slope_zero_at_blocking_step (L D G : ℝ) (hL : 0 < L) (hD : 0 < D) (hG : 0 < G) :
    deriv (fun x ↦ G * (2 * L * x - x ^ 2) / (2 * D)) L = 0 := by
  have hder : HasDerivAt (fun x ↦ G * (2 * L * x - x ^ 2) / (2 * D)) _ L :=
    ((((hasDerivAt_id' _).const_mul (2 * L)).fun_sub ((hasDerivAt_id' _).fun_pow 2)).const_mul G).div_const (2 * D)
  rw [hder.deriv]
  ring

/-- With an absorbing step at x = 0 and a blocking step at x = L, the steady excess density at the blocking step is GL²/(2D). -/
theorem excess_density_at_blocking_step (L D G : ℝ) (hL : 0 < L) (hD : 0 < D) (hG : 0 < G) :
    G * (2 * L * L - L ^ 2) / (2 * D) = G * L ^ 2 / (2 * D) := by
  ring

end SteadyVacancyDensityOnATerrace
